import Mathlib

/-!
# Algebra and calculus steps for the free energy in the random phase approximation

A homogeneous classical fluid of number density n has a hard-sphere core plus a tail potential. The tail divided by k_BT, continued into the core, is φ. At a fixed wave number, f is the Fourier transform of φ, d that of a change in φ, s0 the hard-sphere structure factor, and csym0 = (1 − 1/s0)/n the transformed hard-sphere direct correlation function. The Ornstein–Zernike relation gives a structure factor as 1 + nĥ = 1/(1 − nĉ), where ĥ and ĉ are the transformed total and direct correlation functions. The random phase approximation (RPA) sets ĉ = csym0 − f; its structure factor is Ssym = s0/(1 + n·s0·f). Switching on φ as xi·φ, with coupling xi, yields a free-energy functional whose wave-vector integrand is [ln(1 + n·s0·f) − n·f]/2. The theorems take n, s0, f, d and xi positive.
-/

open Real

namespace AlgebraAndCalculusStepsForThe

/-- Inserting the RPA direct correlation function csym0 − f into the Ornstein–Zernike relation gives the structure factor Ssym = s0/(1 + n·s0·f). -/
theorem rpa_closure_gives_structure_factor (s0 f n Ssym csym0 : ℝ) (hs0 : 0 < s0) (hf : 0 < f) (hn : 0 < n)
    (hne : 1 - n * (csym0 - f) ≠ 0) (eSsym : Ssym = s0 / (1 + n * s0 * f))
    (ecsym0 : csym0 = (1 - 1 / s0) / n) :
    1 / (1 - n * (csym0 - f)) = Ssym := by
  subst ecsym0 eSsym
  grind

/-- The change (Ssym − s0)/n of the transformed total correlation function from its hard-sphere value equals −s0·Ssym·f. -/
theorem rpa_change_of_total_correlation (s0 f n Ssym : ℝ) (hs0 : 0 < s0) (hf : 0 < f) (hn : 0 < n)
    (eSsym : Ssym = s0 / (1 + n * s0 * f)) :
    (Ssym - s0) / n = (-s0) * Ssym * f := by
  subst eSsym
  field_simp
  ring

/-- With x = n·s0·f, the RPA structure factor at coupling xi, minus one, times n·f equals (s0 − 1)·n·f − xi·x²/(1 + xi·x). -/
theorem coupling_integrand_rearrangement (s0 f n xi : ℝ) (hs0 : 0 < s0) (hf : 0 < f) (hn : 0 < n) (hxi : 0 < xi) :
    (s0 / (1 + xi * n * s0 * f) - 1) * n * f = (s0 - 1) * n * f - xi * (n * s0 * f) ^ 2 / (1 + xi * n * s0 * f) := by
  field_simp
  ring

/-- When f changes to f + d, the argument of the logarithm in the free-energy integrand factorizes into its old value 1 + n·s0·f times 1 + n·Ssym·d, where Ssym is the structure factor before the change. -/
theorem log_argument_factorizes_under_potential_change (s0 f d n Ssym : ℝ) (hs0 : 0 < s0) (hf : 0 < f) (hd : 0 < d) (hn : 0 < n)
    (eSsym : Ssym = s0 / (1 + n * s0 * f)) :
    1 + n * s0 * (f + d) = (1 + n * s0 * f) * (1 + n * Ssym * d) := by
  subst eSsym
  field_simp
  ring

/-- The derivative of the free-energy integrand with respect to f is n²/2 times the transformed RPA total correlation function (Ssym − 1)/n. -/
theorem free_energy_integrand_derivative_is_proportional_to_total_correlation (s0 f n Ssym : ℝ) (hs0 : 0 < s0) (hf : 0 < f) (hn : 0 < n)
    (eSsym : Ssym = s0 / (1 + n * s0 * f)) :
    deriv (fun f ↦ (log (1 + n * s0 * f) - n * f) / 2) f = n ^ 2 / 2 * (Ssym - 1) / n := by
  subst eSsym
  have hder : HasDerivAt (fun f ↦ (log (1 + n * s0 * f) - n * f) / 2) _ f :=
    (((((hasDerivAt_id' _).const_mul (n * s0)).const_add 1).log (by positivity)).fun_sub ((hasDerivAt_id' _).const_mul n)).div_const 2
  rw [hder.deriv]
  field_simp

/-- The product s0·Ssym·f, by which the transformed total correlation function lies below its hard-sphere value, has derivative Ssym² with respect to f, the dependence of Ssym on f included. -/
theorem correlation_decrease_derivative_is_structure_factor_squared (s0 f n Ssym : ℝ) (hs0 : 0 < s0) (hf : 0 < f) (hn : 0 < n)
    (eSsym : Ssym = s0 / (1 + n * s0 * f)) :
    deriv (fun f ↦ s0 * (s0 / (1 + n * s0 * f)) * f) f = Ssym ^ 2 := by
  subst eSsym
  have hder : HasDerivAt (fun f ↦ s0 * (s0 / (1 + n * s0 * f)) * f) _ f :=
    (((hasDerivAt_const _ s0).fun_div (((hasDerivAt_id' _).const_mul (n * s0)).const_add 1) (by positivity)).const_mul s0).fun_mul (hasDerivAt_id' _)
  rw [hder.deriv]
  field_simp
  ring

/-- With the RPA direct correlation function ĉ = csym0 − f, the ratio (1 − n·ĉ)/(1 − n·csym0) equals 1 + n·s0·f, the argument of the logarithm in the free-energy integrand. -/
theorem log_argument_in_terms_of_direct_correlations (s0 f n csym0 : ℝ) (hs0 : 0 < s0) (hf : 0 < f) (hn : 0 < n) (hne : 1 - n * csym0 ≠ 0)
    (ecsym0 : csym0 = (1 - 1 / s0) / n) :
    (1 - n * (csym0 - f)) / (1 - n * csym0) = 1 + n * s0 * f := by
  subst ecsym0
  field_simp
  ring

/-- For the hard-sphere reference, the transformed total correlation function (s0 − 1)/n minus the transformed direct correlation function csym0 equals n·csym0²·s0. -/
theorem reference_total_minus_direct_correlation (s0 n csym0 : ℝ) (hs0 : 0 < s0) (hn : 0 < n) (ecsym0 : csym0 = (1 - 1 / s0) / n) :
    (s0 - 1) / n - csym0 = n * csym0 ^ 2 * s0 := by
  subst ecsym0
  field_simp

end AlgebraAndCalculusStepsForThe
